import Mathlib

/-!
# Sharing inspection capacity among process steps

Process steps share a pool of inspection tools. At each step a fraction f of the lots is inspected, and an excursion lasts until an inspection raises an alarm. The expected loss per week is taken as A / f, where A is its value when every lot is inspected. Inspecting every lot takes the tool time b per week, and m is the price per unit of tool time, in units of loss.

For two steps a and b, the tool times per week at full inspection are ba and bb. The weights wa and wb are the square roots of each step's full-inspection loss rate divided by its full-inspection tool time. The scale factor s gives the trial fractions s·wa and s·wb, which together use the whole available tool time s·(ba·wa + bb·wb).
-/

open Real

namespace SharingInspectionCapacityAmongProcessSteps

/-- The derivative of the expected loss rate plus the cost of tool time, A / f + m·b·f, with respect to the sampling fraction f is −A / f² + m·b. -/
theorem deriv_loss_plus_tool_time_cost (A b m f : ℝ) (hA : 0 < A) (hb : 0 < b) (hm : 0 < m) (hf : 0 < f) :
    deriv (fun f ↦ A / f + m * b * f) f = (-A) / f ^ 2 + m * b := by
  have hder : HasDerivAt (fun f ↦ A / f + m * b * f) _ f :=
    ((hasDerivAt_const _ A).fun_div (hasDerivAt_id' _) (by positivity)).fun_add ((hasDerivAt_id' _).const_mul (m * b))
  rw [hder.deriv]
  ring

/-- If step a is set to full inspection and step b receives the remaining tool time, the new scale factor equals s plus ba·(s·wa − 1) / (bb·wb). The numerator of the added term is the tool time of step a at its trial fraction minus that at full inspection. -/
theorem scale_factor_after_capping_one_step (s wa wb ba bb : ℝ) (hs : 0 < s) (hwa : 0 < wa) (hwb : 0 < wb) (hba : 0 < ba)
    (hbb : 0 < bb) :
    (s * (ba * wa + bb * wb) - ba) / (bb * wb) = s + ba * (s * wa - 1) / (bb * wb) := by
  field_simp
  ring

end SharingInspectionCapacityAmongProcessSteps
